import Mathlib

/-!
# Image force and diffusion flux of a charged particle near a conducting wall

A point charge q > 0 sits in a gas of permittivity ep at distance x > 0 from a flat, grounded, ideal conductor. The induced charge acts on it like an image charge −q at −x. Force components are counted positive away from the wall, and the energy is zero at infinite distance.

Many such particles, dilute and at uniform temperature T, diffuse in the gas at rest with constant diffusion coefficient D. The length ell = q²/(16π·ep·k_B·T) is the distance at which the image energy has magnitude k_B·T. For a concentration n(x), the flux toward the wall is D·(dn/dx + ell·n/x²). The profile n = x³, in arbitrary units, serves as a sample and is not the steady-state solution.
-/

open Real

namespace ImageForceAndDiffusionFluxOf

/-- The negative derivative of the image energy −q²/(16π·ep·x) with respect to x is the Coulomb force −q²/(4π·ep·(2x)²) between the charge and its image, which are 2x apart. -/
theorem image_force_eq_neg_deriv_image_energy (x q ep : ℝ) (hx : 0 < x) (hq : 0 < q) (hep : 0 < ep) :
    -deriv (fun x ↦ (-q ^ 2) / (16 * π * ep * x)) x = (-q ^ 2) / (4 * π * ep * (2 * x) ^ 2) := by
  have hder : HasDerivAt (fun x ↦ (-q ^ 2) / (16 * π * ep * x)) _ x :=
    (hasDerivAt_const _ (-q ^ 2)).fun_div ((hasDerivAt_id' _).const_mul (16 * π * ep)) (by positivity)
  rw [hder.deriv]
  field_simp
  ring

/-- For the sample profile n = x³, the derivative of n·exp(−ell/x) with respect to x equals exp(−ell/x) times dn/dx + ell·n/x², the flux toward the wall divided by D. -/
theorem integrating_factor_for_cubic_profile (x ell : ℝ) (hx : 0 < x) (hell : 0 < ell) :
    deriv (fun x ↦ x ^ 3 * exp ((-ell) / x)) x = exp ((-ell) / x) * (3 * x ^ 2 + x ^ 3 * ell / x ^ 2) := by
  have hder : HasDerivAt (fun x ↦ x ^ 3 * exp ((-ell) / x)) _ x :=
    ((hasDerivAt_id' _).fun_pow 3).fun_mul ((hasDerivAt_const _ (-ell)).fun_div (hasDerivAt_id' _) (by positivity)).exp
  rw [hder.deriv]
  ring

end ImageForceAndDiffusionFluxOf
